import Mathlib

/-!
# Paramagnons in a nearly ferromagnetic metal: derivatives for error propagation

A nearly ferromagnetic metal is modelled by one isotropic parabolic band with Fermi wave vector k_F, band velocity v_F, density of states per spin N_s and contact repulsion U. For small δ = 1 − UN_s > 0 and small wave vector q, Im χ(q, ω) peaks at the energy E = Cq(δ + x), with C = 2ħv_F/π and x = q²/(12k_F²).

For peaks E₁, E₂ at q₁, q₂, write a1 = E₁/q₁, a2 = E₂/q₂, b1 = q₁²/(12k_F²) and b2 = q₂²/(12k_F²). Solving the two peak conditions gives δ = (a1·b2 − a2·b1)/(a2 − a1).

Taking a momentum-independent self-energy, the small-q susceptibility up to q = 2k_F and UN_s → 1 in the prefactor gives the mass enhancement m*/m = 1 + λ, with λ = (9/2) ln(1 + 1/(3d)), where d stands for δ. The theorems take these expressions for δ and λ as given.
-/

open Real

namespace ParamagnonsInANearlyFerromagneticMetal

/-- For positive a1, a2, b1, b2 with a2 ≠ a1, the partial derivative of the inferred distance δ from the Stoner instability with respect to a1 = E₁/q₁ is a2(b2 − b1)/(a2 − a1)². -/
theorem stoner_distance_deriv_first_peak_ratio (a1 a2 b1 b2 : ℝ) (ha1 : 0 < a1) (ha2 : 0 < a2) (hb1 : 0 < b1) (hb2 : 0 < b2)
    (hne : a2 - a1 ≠ 0) (hne1 : (a2 - a1) ^ 2 ≠ 0) :
    deriv (fun a1 ↦ (a1 * b2 - a2 * b1) / (a2 - a1)) a1 = a2 * (b2 - b1) / (a2 - a1) ^ 2 := by
  have hder : HasDerivAt (fun a1 ↦ (a1 * b2 - a2 * b1) / (a2 - a1)) _ a1 :=
    (((hasDerivAt_id' _).mul_const b2).sub_const (a2 * b1)).fun_div ((hasDerivAt_id' _).const_sub a2) hne
  rw [hder.deriv]
  ring

/-- For positive a1, a2, b1, b2 with a2 ≠ a1, the partial derivative of the inferred δ with respect to a2 = E₂/q₂ is −a1(b2 − b1)/(a2 − a1)². -/
theorem stoner_distance_deriv_second_peak_ratio (a1 a2 b1 b2 : ℝ) (ha1 : 0 < a1) (ha2 : 0 < a2) (hb1 : 0 < b1) (hb2 : 0 < b2)
    (hne : a2 - a1 ≠ 0) (hne1 : (a2 - a1) ^ 2 ≠ 0) :
    deriv (fun a2 ↦ (a1 * b2 - a2 * b1) / (a2 - a1)) a2 = (-a1) * (b2 - b1) / (a2 - a1) ^ 2 := by
  have hder : HasDerivAt (fun a2 ↦ (a1 * b2 - a2 * b1) / (a2 - a1)) _ a2 :=
    (((hasDerivAt_id' _).mul_const b1).const_sub (a1 * b2)).fun_div ((hasDerivAt_id' _).sub_const a1) hne
  rw [hder.deriv]
  ring

/-- For d = δ > 0, the derivative of the paramagnon mass enhancement parameter λ = (9/2) ln(1 + 1/(3d)) with respect to d is −9/(2d(1 + 3d)). -/
theorem mass_enhancement_deriv_stoner_distance (d : ℝ) (hd : 0 < d) :
    deriv (fun d ↦ 9 / 2 * log (1 + 1 / (3 * d))) d = (-9) / (2 * d * (1 + 3 * d)) := by
  have hder : HasDerivAt (fun d ↦ 9 / 2 * log (1 + 1 / (3 * d))) _ d :=
    ((((hasDerivAt_const _ 1).fun_div ((hasDerivAt_id' _).const_mul 3) (by positivity)).const_add 1).log (by positivity)).const_mul (9 / 2)
  rw [hder.deriv]
  field_simp
  ring

end ParamagnonsInANearlyFerromagneticMetal
